import Mathlib

/-!
# Residual displacement of a heated reticle strip after magnification correction

A free elastic reticle strip occupies −a ≤ x ≤ a, where a is its half-length. Its temperature rise above the writing temperature is T0·(1 − x²/a²), so T0 is the rise at the centre. The constant linear thermal expansion coefficient is al. Relative to the centre, a pattern mark at x is displaced by u(x) = al·T0·(x − x³/(3a²)), positive towards +x. A magnification correction removes the part m·x, where m = 4·al·T0/5 is the least-squares value with all positions along the strip weighted equally. The residual displacement on the reticle is u(x) − m·x. The expressions for u and m are taken as given.
-/

open Real

namespace ResidualDisplacementOfAHeatedReticle

/-- At the right-hand end of the strip, x = a, the residual displacement is −2·al·T0·a/15. -/
theorem residual_at_right_end (a al T0 : ℝ) (ha : 0 < a) (hal : 0 < al) (hT0 : 0 < T0) :
    al * T0 * (a - a ^ 3 / (3 * a ^ 2)) - 4 * al * T0 * a / 5 = (-2) * al * T0 * a / 15 := by
  field_simp
  ring

/-- At the interior position x = a/√5, the residual displacement is 2·al·T0·a/(15√5). -/
theorem residual_at_a_div_sqrt_five (a al T0 : ℝ) (ha : 0 < a) (hal : 0 < al) (hT0 : 0 < T0) :
    al * T0 * (a / √5 - (a / √5) ^ 3 / (3 * a ^ 2)) - 4 * al * T0 * (a / √5) / 5 = 2 * al * T0 * a / (15 * √5) := by
  field_simp
  rw [Real.sq_sqrt (by positivity)]
  ring

end ResidualDisplacementOfAHeatedReticle
